import Mathlib

/-!
# Coupled spins 1/2: Jucys–Murphy eigenvalues and the doublet splitting of three hydrogen atoms

Spins 1/2 are coupled one at a time, each step raising (u) or lowering (d) the total spin by 1/2. Before step k the total spin is sp, and the Young tableau's first and second rows hold nup = (k−1)/2 + sp and ndn = (k−1)/2 − sp boxes. A box's content is its column minus its row. With Pᵢⱼ exchanging spins i and j, the Jucys–Murphy operator Xₖ = Σ_{i<k} Pᵢₖ has eigenvalue (k−1)/2 + S′(S′+1) − sp(sp+1) − 3/4, where S′ is the spin after step k.

Three hydrogen atoms in a line, each with one localised spin, are modelled by H = ½ Σ_{i<j} Jᵢⱼ(Pᵢⱼ − 1), with positive exchange couplings x = J₁₂, y = J₂₃, z = J₁₃. In the doublet basis (uud, udu), H is −(x+y+z)/2 plus half the matrix with rows (asym, bsym) and (bsym, −asym). The doublet splitting is √(asym² + bsym²).
-/

open Real

namespace CoupledSpinsJucysMurphyEigenvaluesAnd

/-- For an up step from spin sp > 0 to sp + 1/2, the expression for the eigenvalue of Xₖ equals nup, the content of the box added to the first row. -/
theorem up_step_jucys_murphy_eigenvalue_eq_content (sp k nup : ℝ) (hsp : 0 < sp) (hk : 0 < k) (enup : nup = (k - 1) / 2 + sp) :
    (k - 1) / 2 + (sp + 1 / 2) * (sp + 3 / 2) - sp * (sp + 1) - 3 / 4 = nup := by
  subst enup
  ring

/-- For a down step from spin sp > 0 to sp − 1/2, the expression for the eigenvalue of Xₖ equals ndn − 1, the content of the box added to the second row. -/
theorem down_step_jucys_murphy_eigenvalue_eq_content (sp k ndn : ℝ) (hsp : 0 < sp) (hk : 0 < k) (endn : ndn = (k - 1) / 2 - sp) :
    (k - 1) / 2 + (sp - 1 / 2) * (sp + 1 / 2) - sp * (sp + 1) - 3 / 4 = ndn - 1 := by
  subst endn
  ring

/-- With asym = x − (y + z)/2 and bsym = √3 (y − z)/2, the squared doublet splitting asym² + bsym² equals half the sum of the squared pairwise differences of the three exchange couplings. -/
theorem doublet_splitting_sq_eq_half_sum_sq_coupling_differences (x y z asym bsym : ℝ) (hx : 0 < x) (hy : 0 < y) (hz : 0 < z)
    (easym : asym = x - (y + z) / 2) (ebsym : bsym = √3 * (y - z) / 2) :
    asym ^ 2 + bsym ^ 2 = ((x - y) ^ 2 + (y - z) ^ 2 + (z - x) ^ 2) / 2 := by
  subst ebsym easym
  field_simp
  rw [Real.sq_sqrt (by positivity)]
  ring

/-- For a symmetric chain with J₁₂ = J₂₃ = x and J₁₃ = z, the off-diagonal coefficient bsym = √3 (x − z)/2 is √3 times the diagonal coefficient asym = x − (x + z)/2. -/
theorem symmetric_chain_off_diagonal_eq_sqrt_three_mul_diagonal (x z : ℝ) (hx : 0 < x) (hz : 0 < z) :
    √3 * (x - z) / 2 = √3 * (x - (x + z) / 2) := by
  ring

end CoupledSpinsJucysMurphyEigenvaluesAnd
